import Mathlib

/-!
# Source polarisation in a rotating-polariser ellipsometer

Partly polarised light passes a rotating ideal polariser at azimuth P, an isotropic, non-depolarising sample, a fixed ideal analyser and a detector whose signal is proportional to the flux. Up to a constant factor, the signal is [1 + q cos(2P − 2t)]·[1 + a cos 2P + b sin 2P].

The source has transmitted powers in the ratio T₁ : T₂ along the azimuth t and at right angles to it, with T₁ ≥ T₂, and q = (T₁ − T₂)/(T₁ + T₂). The numbers a and b are the coefficients of cos 2P and sin 2P, relative to the mean, that an unpolarised source would give. Ds is the mean of the signal above over a full turn of the polariser. In that signal, cos 2P has the coefficient a + q cos 2t and sin 2P has b + q sin 2t.
-/

open Real

namespace SourcePolarisationInARotatingPolariser

/-- The signal's cos 2P coefficient minus a times the mean Ds equals q·[cos 2t − (a/2)(a cos 2t + b sin 2t)]. -/
theorem cos_coefficient_deviation_from_unpolarised_source (t a b q Ds : ℝ) (eDs : Ds = 1 + q / 2 * (a * cos (2 * t) + b * sin (2 * t))) :
    a + q * cos (2 * t) - a * Ds = q * (cos (2 * t) - a / 2 * (a * cos (2 * t) + b * sin (2 * t))) := by
  subst eDs
  ring

/-- The signal's sin 2P coefficient minus b times the mean Ds equals q·[sin 2t − (b/2)(a cos 2t + b sin 2t)]. -/
theorem sin_coefficient_deviation_from_unpolarised_source (t a b q Ds : ℝ) (eDs : Ds = 1 + q / 2 * (a * cos (2 * t) + b * sin (2 * t))) :
    b + q * sin (2 * t) - b * Ds = q * (sin (2 * t) - b / 2 * (a * cos (2 * t) + b * sin (2 * t))) := by
  subst eDs
  ring

end SourcePolarisationInARotatingPolariser
